import Mathlib

/-!
# Critical growth ratio of silicon with vacancy and interstitial traps

A silicon crystal moves steadily at speed v from its growth interface, z = 0, towards positive z. Free vacancies and self-interstitials diffuse (diffusivities DV, DI), and recombination keeps their concentration product at equilibrium. Trapped ones only move with the crystal. Inverse temperature is linear in z; Ts is the melting temperature, Gs the magnitude of the interface temperature gradient.

V0 and I0 are the free vacancy and interstitial concentrations at the interface, Vc and Ic those at z in the critical state, vc the critical speed. a and b are the total-to-free concentration ratios of vacancies and interstitials. ell is the critical decay length, A = v·a + DV/ell, B = v·b + DI/ell, and exp(2u) is the free vacancy-to-interstitial ratio. w1 = v/Gs. q1 means 1/(ell·Gs) beside w1; beside q2, q1 and q2 are trapped-to-free ratios of vacancies and interstitials.
-/

open Real

namespace CriticalGrowthRatioOfSiliconWith

/-- The derivative of the temperature with respect to z at the growth interface is −Gs. -/
theorem temperature_gradient_at_interface (Ts Gs : ℝ) (hTs : 0 < Ts) (hGs : 0 < Gs) (hne : 1 / Ts + Gs * 0 / Ts ^ 2 ≠ 0) :
    deriv (fun z ↦ 1 / (1 / Ts + Gs * z / Ts ^ 2)) 0 = -Gs := by
  have hder : HasDerivAt (fun z ↦ 1 / (1 / Ts + Gs * z / Ts ^ 2)) _ 0 :=
    (hasDerivAt_const _ 1).fun_div ((((hasDerivAt_id' _).const_mul Gs).div_const (Ts ^ 2)).const_add (1 / Ts)) (by positivity)
  rw [hder.deriv]
  field_simp
  ring

/-- At zero net defect flux, the slope du/dz is (A·exp(2u) − B)/(DV·exp(2u) + DI). For u > 0, its derivative with respect to u is 2·exp(2u)·(A·DI + B·DV)/(DV·exp(2u) + DI)². -/
theorem deriv_zero_flux_slope (DV DI u A B : ℝ) (hDV : 0 < DV) (hDI : 0 < DI) (hu : 0 < u) (hA : 0 < A) (hB : 0 < B) :
    deriv (fun u ↦ (A * exp (2 * u) - B) / (DV * exp (2 * u) + DI)) u = 2 * exp (2 * u) * (A * DI + B * DV) / (DV * exp (2 * u) + DI) ^ 2 := by
  have hder : HasDerivAt (fun u ↦ (A * exp (2 * u) - B) / (DV * exp (2 * u) + DI)) _ u :=
    ((((hasDerivAt_id' _).const_mul 2).exp.const_mul A).sub_const B).fun_div ((((hasDerivAt_id' _).const_mul 2).exp.const_mul DV).add_const DI) (by positivity)
  rw [hder.deriv]
  ring

/-- If the crystal moves at the speed vc and both free concentrations decay exponentially with the length ell, the vacancy flux minus the interstitial flux is zero at every z > 0. -/
theorem net_defect_flux_zero_at_critical_speed (z ell a b DV DI V0 I0 Ic Vc vc : ℝ) (hz : 0 < z) (hell : 0 < ell) (ha : 0 < a)
    (hb : 0 < b) (hDV : 0 < DV) (hDI : 0 < DI) (hV0 : 0 < V0) (hI0 : 0 < I0)
    (hne : ell * (a * V0 - b * I0) ≠ 0) (eIc : Ic = I0 * exp ((-z) / ell))
    (eVc : Vc = V0 * exp ((-z) / ell))
    (evc : vc = (DI * I0 - DV * V0) / (ell * (a * V0 - b * I0))) :
    vc * (a * Vc - b * Ic) - DV * deriv (fun z ↦ V0 * exp ((-z) / ell)) z + DI * deriv (fun z ↦ I0 * exp ((-z) / ell)) z = 0 := by
  subst evc eVc eIc
  have hder1 : HasDerivAt (fun z ↦ V0 * exp ((-z) / ell)) _ z :=
    ((hasDerivAt_id' _).fun_neg.div_const ell).exp.const_mul V0
  have hder2 : HasDerivAt (fun z ↦ I0 * exp ((-z) / ell)) _ z :=
    ((hasDerivAt_id' _).fun_neg.div_const ell).exp.const_mul I0
  rw [hder1.deriv, hder2.deriv]
  grind

/-- The interface difference A·V0 − B·I0 equals Gs times an expression linear in the growth ratio w1, namely (a·V0 − b·I0)·w1 − q1·(DI·I0 − DV·V0). -/
theorem interface_difference_in_terms_of_growth_ratio (a b DV DI V0 I0 Gs q1 w1 : ℝ) (ha : 0 < a) (hb : 0 < b) (hDV : 0 < DV) (hDI : 0 < DI)
    (hV0 : 0 < V0) (hI0 : 0 < I0) (hGs : 0 < Gs) (hq1 : 0 < q1) (hw1 : 0 < w1) :
    (w1 * Gs * a + DV * q1 * Gs) * V0 - (w1 * Gs * b + DI * q1 * Gs) * I0 = Gs * ((a * V0 - b * I0) * w1 - q1 * (DI * I0 - DV * V0)) := by
  ring

/-- The factor by which traps change the critical growth ratio, (V0 − I0)/(V0·(1 + q1) − I0·(1 + q2)), is the reciprocal of 1 + (q1·V0 − q2·I0)/(V0 − I0). Here q1·V0 and q2·I0 are the trapped vacancy and interstitial concentrations at the interface. -/
theorem trap_shift_factor_of_critical_ratio (V0 I0 q1 q2 : ℝ) (hV0 : 0 < V0) (hI0 : 0 < I0) (hq1 : 0 < q1) (hq2 : 0 < q2)
    (hne : V0 * (1 + q1) - I0 * (1 + q2) ≠ 0)
    (hne1 : 1 + (q1 * V0 - q2 * I0) / (V0 - I0) ≠ 0) (hne2 : V0 - I0 ≠ 0) :
    (V0 - I0) / (V0 * (1 + q1) - I0 * (1 + q2)) = 1 / (1 + (q1 * V0 - q2 * I0) / (V0 - I0)) := by
  grind

end CriticalGrowthRatioOfSiliconWith
